import Mathlib

/-!
# Charge storage in carbon-doped GaN: sheet and finite width

A carbon-doped GaN layer of thickness d lies on a blocking layer of thickness b, both with permittivity ep. At time t = 0 the bottom electrode is stepped to the voltage +U relative to the top contact, with no charge stored before. Holes drift upward with constant conductivity s and leave negative charge at the lower edge of the doped layer; Qs is the magnitude of this charge per area if it forms a sheet. Diffusion and conduction through the blocking layer are neglected.

If the charge instead has the uniform density −q·N, with elementary charge q and acceptor density minus donor density N, it fills a region of width x·b inside the doped layer. Then τ₀·dx/dt = a − x − x²/2, with a = ep·U/(q·N·b²) and τ₀ = ep·(d + b)/(s·b).
-/

open Real

namespace ChargeStorageInCarbonDopedGan

/-- The magnitude of the sheet charge per area, Qs = (ep·U/b)·(1 − exp(−t·s·b/(ep·(d + b)))), grows at the rate s·(U − Qs·b/ep)/(d + b). -/
theorem sheet_charge_satisfies_drift_equation (t s ep b d U Qs : ℝ) (ht : 0 < t) (hs : 0 < s) (hep : 0 < ep) (hb : 0 < b) (hd : 0 < d)
    (hU : 0 < U) (eQs : Qs = ep * U / b * (1 - exp ((-t) * s * b / (ep * (d + b))))) :
    deriv (fun t ↦ ep * U / b * (1 - exp ((-t) * s * b / (ep * (d + b))))) t = s * (U - Qs * b / ep) / (d + b) := by
  subst eQs
  have hder : HasDerivAt (fun t ↦ ep * U / b * (1 - exp ((-t) * s * b / (ep * (d + b))))) _ t :=
    (((((hasDerivAt_id' _).fun_neg.mul_const s).mul_const b).div_const (ep * (d + b))).exp.const_sub 1).const_mul (ep * U / b)
  rw [hder.deriv]
  field_simp
  ring

/-- The negative derivative of a − x − x²/2 with respect to x, taken at the final relative width x = √(1 + 2a) − 1, is √(1 + 2a). This is the rate, in units of 1/τ₀, at which a small deviation from the final width decays in the linearised equation. -/
theorem deviation_decay_rate_at_final_width (a : ℝ) (ha : 0 < a) :
    -deriv (fun x ↦ a - x - x ^ 2 / 2) (√(1 + 2 * a) - 1) = √(1 + 2 * a) := by
  have hder : HasDerivAt (fun x ↦ a - x - x ^ 2 / 2) _ (√(1 + 2 * a) - 1) :=
    ((hasDerivAt_id' _).const_sub a).fun_sub (((hasDerivAt_id' _).fun_pow 2).div_const 2)
  rw [hder.deriv]
  ring

end ChargeStorageInCarbonDopedGan
